import Mathlib

/-!
# Singlet positronium in the Breit equation: block amplitudes and matching to a flattened core

Two Dirac particles of mass m interact through a static potential V(r), without magnetic, retardation or annihilation terms (ħ=c=1). E is the total energy including rest masses, and W = E−V. For the singlet state, the radial amplitudes of the upper-upper and lower-lower blocks are taken as u± = (W±2m)f/(2W), where f = u₊+u₋. For coupling g>0, set r₀ = g/E.

For repulsion V = g/r at threshold E = 2m, z = r/r₀, and Wthr = 2m(1−1/z) is the value of W.

For attraction V = −g/r, flattened to −g/R inside radius R, X = R/r₀. To order g², the local exponent s = (r/f)df/dr at r=R is taken as −(g²/4)(1+2X)/3 from inside and −(g²/4)[h(X)+Cc(1+X)/X²] from outside. Here h(X) = (1+X)[X²−X+log(1+X)]/X², log is the natural logarithm, and Cc is the outer solution's integration constant.
-/

open Real

namespace SingletPositroniumInTheBreitEquation

/-- For positive m and W, the coefficient (W−2m)(W+2m)/(2W) of f in (W∓2m)u± equals 2/W times W²/4 − m². -/
theorem block_coefficient_eq_radial_term (m W : ℝ) (hm : 0 < m) (hW : 0 < W) :
    (W - 2 * m) * (W + 2 * m) / (2 * W) = 2 * (W ^ 2 / 4 - m ^ 2) / W := by
  ring

/-- For the repulsive potential at threshold and z ≠ 1, the ratio u₊/f = (Wthr+2m)/(2·Wthr) equals (1 + z/(z−1))/2. -/
theorem upper_block_ratio_at_repulsive_threshold (m z Wthr : ℝ) (hm : 0 < m) (hz : 0 < z) (hne : 2 * Wthr ≠ 0) (hne1 : z - 1 ≠ 0)
    (eWthr : Wthr = 2 * m * (1 - 1 / z)) :
    (Wthr + 2 * m) / (2 * Wthr) = (1 + z / (z - 1)) / 2 := by
  subst eWthr
  field_simp

/-- For the repulsive potential at threshold and z ≠ 1, the ratio u₋/f = (Wthr−2m)/(2·Wthr) equals (1 − z/(z−1))/2. -/
theorem lower_block_ratio_at_repulsive_threshold (m z Wthr : ℝ) (hm : 0 < m) (hz : 0 < z) (hne : 2 * Wthr ≠ 0) (hne1 : z - 1 ≠ 0)
    (eWthr : Wthr = 2 * m * (1 - 1 / z)) :
    (Wthr - 2 * m) / (2 * Wthr) = (1 - z / (z - 1)) / 2 := by
  subst eWthr
  field_simp

/-- For X > 0 and Cc = X²(1+2X)/(3(1+X)) − X² + X − log(1+X), the outer expression h(X) + Cc(1+X)/X² equals the inner expression (1+2X)/3. With this constant, the two order-g² expressions for the local exponent agree at the edge of the core. -/
theorem local_exponent_matches_at_core_edge (X Cc : ℝ) (hX : 0 < X)
    (eCc : Cc = X ^ 2 * (1 + 2 * X) / (3 * (1 + X)) - X ^ 2 + X - log (1 + X)) :
    (1 + X) * (X ^ 2 - X + log (1 + X)) / X ^ 2 + Cc * (1 + X) / X ^ 2 = (1 + 2 * X) / 3 := by
  subst eCc
  field_simp
  ring

end SingletPositroniumInTheBreitEquation
